import Mathlib

/-!
# Tail population and its sampling error in the strong-field limit

Electrons in a parabolic band are accelerated from rest by a uniform constant field, and each real collision resets them to zero wave vector. The collision rate is λ₁ below a threshold kinetic energy and λ₂ above it. Here r = λ₂/λ₁, and L is λ₁ times the collision-free time needed to reach the threshold, so L is inversely proportional to the field.

The stationary fraction of electrons above the threshold, the tail population, is 1/(1 + r(exp L − 1)). It is estimated from the states just before N real collisions, weighted by the inverse collision rate. To leading order in 1/N, N times the squared relative standard error is r² exp(2L)(exp L − 1)/(1 + r(exp L − 1))².
-/

open Real

namespace TailPopulationAndItsSamplingError

/-- The derivative of the tail population with respect to L at L = 0 is −r. -/
theorem deriv_tail_population_at_zero (r : ℝ) (hr : 0 < r) (hne : 1 + r * (exp 0 - 1) ≠ 0) :
    deriv (fun L ↦ 1 / (1 + r * (exp L - 1))) 0 = -r := by
  have hder : HasDerivAt (fun L ↦ 1 / (1 + r * (exp L - 1))) _ 0 :=
    (hasDerivAt_const _ 1).fun_div ((((hasDerivAt_id' _).exp.sub_const 1).const_mul r).const_add 1) (by positivity)
  rw [hder.deriv]
  norm_num

/-- The derivative with respect to L of N times the squared relative standard error, in its leading-order form, is r² at L = 0. -/
theorem deriv_scaled_sq_error_at_zero (r : ℝ) (hr : 0 < r) (hne : (1 + r * (exp 0 - 1)) ^ 2 ≠ 0) :
    deriv (fun L ↦ r ^ 2 * exp (2 * L) * (exp L - 1) / (1 + r * (exp L - 1)) ^ 2) 0 = r ^ 2 := by
  have hder : HasDerivAt (fun L ↦ r ^ 2 * exp (2 * L) * (exp L - 1) / (1 + r * (exp L - 1)) ^ 2) _ 0 :=
    ((((hasDerivAt_id' _).const_mul 2).exp.const_mul (r ^ 2)).fun_mul ((hasDerivAt_id' _).exp.sub_const 1)).fun_div (((((hasDerivAt_id' _).exp.sub_const 1).const_mul r).const_add 1).fun_pow 2) (by positivity)
  rw [hder.deriv]
  norm_num

end TailPopulationAndItsSamplingError
